import Mathlib

/-!
# Sputtered atom energies: the Thompson law and its recoil-cutoff correction

Sputtered atoms leave a target with kinetic energy E over a planar surface barrier U. The model assumes a steady, isotropic cascade of equal hard spheres without binding or electronic losses, fed by primary recoils of energy T at a rate ∝ T^(−3/2), up to a cutoff Tₘ > U.

In the theorems, y and w both denote √(U/(E+U)), so E/U = 1/w² − 1, and s denotes the cutoff parameter √(U/Tₘ). The model gives the fraction of atoms emitted above E as P = (y − s)(2y − s − y³)/(1 − s)² for s ≤ y ≤ 1. The value s = 0 corresponds to no cutoff, where the normalised energy density is the Thompson law f₀ = 2UE/(E+U)³. The theorems take these expressions for P and f₀ as given.
-/

open Real

namespace SputteredAtomEnergiesTheThompsonLaw

/-- At fixed y, the derivative of the energetic fraction P with respect to the cutoff parameter s, taken at s = 0, is −y(1 − y)²(3 + 2y). -/
theorem energetic_fraction_first_order_cutoff_coefficient (y : ℝ) (hy : 0 < y) (hne : (1 - 0) ^ 2 ≠ 0) :
    deriv (fun s ↦ (y - s) * (2 * y - s - y ^ 3) / (1 - s) ^ 2) 0 = (-y) * (1 - y) ^ 2 * (3 + 2 * y) := by
  have hder : HasDerivAt (fun s ↦ (y - s) * (2 * y - s - y ^ 3) / (1 - s) ^ 2) _ 0 :=
    (((hasDerivAt_id' _).const_sub y).fun_mul (((hasDerivAt_id' _).const_sub (2 * y)).sub_const (y ^ 3))).fun_div (((hasDerivAt_id' _).const_sub 1).fun_pow 2) (by positivity)
  rw [hder.deriv]
  ring

/-- Substituting E/U = 1/w² − 1 into the dimensionless Thompson density U·f₀ = 2(E/U)/(E/U + 1)³ gives 2w⁴(1 − w²). -/
theorem thompson_density_in_reduced_variable (w : ℝ) (hw : 0 < w) (hne : (1 / w ^ 2 - 1 + 1) ^ 3 ≠ 0) :
    2 * (1 / w ^ 2 - 1) / (1 / w ^ 2 - 1 + 1) ^ 3 = 2 * w ^ 4 * (1 - w ^ 2) := by
  field_simp
  ring

end SputteredAtomEnergiesTheThompsonLaw
